import Mathlib

/-!
# Stress-induced leakage with one-trap and two-trap paths: the cubic for the exponent and the crossover density

Stress-induced oxide leakage is modelled as J = AN + BN²: independently placed traps of density N = N₀(F/F₀)^a, with fluence F and a>0, conduct through parallel one-trap and two-trap paths. Currents J₋₁, J₀, J₁ are read at fluences F₀/r, F₀, rF₀, with r>1. Eliminating s₀, the two-trap share of the current at F₀, shows that q=r^a is a root of P(q) = q³/R₋ − q² − q + R₊, where R₋=J₀/J₋₁ and R₊=J₁/J₀. The condition 0<s₀<1 corresponds to the admissible interval √R₊<q<R₊.

In the theorems on P, u is R₋ and w is R₊. In the derivative theorem, u is instead s₀, and (1−u)/u is the crossover trap density A/B in units of N₀, where both kinds of path carry equal current.
-/

open Real

namespace StressInducedLeakageWithOneTrap

/-- For positive current ratios u = R₋ and w = R₊, the cubic P takes the value √R₊ (R₊/R₋ − 1) at q = √R₊, the lower end of the admissible interval. -/
theorem cubic_at_lower_end_of_admissible_interval (u w : ℝ) (hu : 0 < u) (hw : 0 < w) :
    (√w) ^ 3 / u - (√w) ^ 2 - √w + w = √w * (w / u - 1) := by
  grind

/-- For positive current ratios u = R₋ and w = R₊, the cubic P takes the value R₊² (R₊/R₋ − 1) at q = R₊, the upper end of the admissible interval. -/
theorem cubic_at_upper_end_of_admissible_interval (u w : ℝ) (hu : 0 < u) (hw : 0 < w) :
    w ^ 3 / u - w ^ 2 - w + w = w ^ 2 * (w / u - 1) := by
  ring

/-- For a positive two-trap share u = s₀, the crossover density in units of N₀, (1 − s₀)/s₀, has derivative −1/s₀² with respect to s₀. -/
theorem deriv_crossover_density_wrt_two_trap_share (u : ℝ) (hu : 0 < u) :
    deriv (fun u ↦ (1 - u) / u) u = (-1) / u ^ 2 := by
  have hder : HasDerivAt (fun u ↦ (1 - u) / u) _ u :=
    ((hasDerivAt_id' _).const_sub 1).fun_div (hasDerivAt_id' _) (by positivity)
  rw [hder.deriv]
  ring

end StressInducedLeakageWithOneTrap
